import Mathlib

/-!
# Two identical fermions and a third atom: kinematics and short-distance exponent equations

Two identical fermions (mass MA) have contact interactions with an atom B (mass mB). muS is the fermion–B reduced mass; uS = MA/(MA+mB) = sin(th), cS = cos(th). The fermions' wave vectors have magnitudes kk, pp and enclose an angle with cosine xx.

r1, r2, rB, rhoS are one Cartesian component of the three positions and of ρ, which is fermion 2's position relative to the 1–B centre of mass, divided by cS. With r the vector from B to fermion 1, |r| = R·cos(bb) and |ρ| = R·sin(bb).

At short distance the wave function scales as R^(ss−2). Taken as given are its angular functions φ(bb) for angular momentum ℓ and the antisymmetrized Bethe–Peierls condition φ′(π/2) + (−1)^ℓ·2φ(th)/sin(2·th) = 0. Gzero and Gone are the left sides of the resulting equations for ss at ℓ = 0 and ℓ = 1.
-/

open Real

namespace TwoIdenticalFermionsAndAThird

/-- The reduced mass of the pair divided by the atom–dimer reduced mass MA(MA+mB)/(2MA+mB) equals 1 − uS². -/
theorem reduced_mass_ratio (MA mB muS uS : ℝ) (hMA : 0 < MA) (hmB : 0 < mB) (emuS : muS = MA * mB / (MA + mB))
    (euS : uS = MA / (MA + mB)) :
    muS / (MA * (MA + mB) / (2 * MA + mB)) = 1 - uS ^ 2 := by
  subst euS emuS
  field_simp
  ring

/-- In the centre-of-mass frame, where B carries minus the sum of the fermions' wave vectors, the total kinetic energy times 2·muS/ħ² equals kk² + pp² + 2·uS·kk·pp·xx. -/
theorem three_body_kinetic_energy_in_centre_of_mass_frame (kk pp MA mB xx muS uS : ℝ) (hkk : 0 < kk) (hpp : 0 < pp) (hMA : 0 < MA) (hmB : 0 < mB)
    (emuS : muS = MA * mB / (MA + mB)) (euS : uS = MA / (MA + mB)) :
    2 * muS * (kk ^ 2 / (2 * MA) + pp ^ 2 / (2 * MA) + (kk ^ 2 + pp ^ 2 + 2 * kk * pp * xx) / (2 * mB)) = kk ^ 2 + pp ^ 2 + 2 * uS * kk * pp * xx := by
  subst euS emuS
  field_simp
  ring

/-- Exchanging the two fermions turns the pair separation r1 − rB into r2 − rB, which equals (r1 − rB)·uS + rhoS·cS. -/
theorem pair_separation_under_fermion_exchange (MA mB r1 r2 rB uS cS rhoS : ℝ) (hMA : 0 < MA) (hmB : 0 < mB) (hne : cS ≠ 0)
    (euS : uS = MA / (MA + mB)) (ecS : cS = √(1 - uS ^ 2))
    (erhoS : rhoS = (r2 - (MA * r1 + mB * rB) / (MA + mB)) / cS) :
    r2 - rB = (r1 - rB) * uS + rhoS * cS := by
  subst erhoS ecS euS
  grind

/-- Exchanging the two fermions turns rhoS into the position of fermion 1 relative to the centre of mass of fermion 2 and B, divided by cS. This equals (r1 − rB)·cS − rhoS·uS. -/
theorem spectator_coordinate_under_fermion_exchange (MA mB r1 r2 rB uS cS rhoS : ℝ) (hMA : 0 < MA) (hmB : 0 < mB) (hne : cS ≠ 0)
    (euS : uS = MA / (MA + mB)) (ecS : cS = √(1 - uS ^ 2))
    (erhoS : rhoS = (r2 - (MA * r1 + mB * rB) / (MA + mB)) / cS) :
    (r1 - (MA * r2 + mB * rB) / (MA + mB)) / cS = (r1 - rB) * cS - rhoS * uS := by
  subst erhoS ecS euS
  grind

/-- For the ℓ = 0 angular function φ(bb) = sin(ss·bb), the left side of the contact condition, φ′(π/2) + 2φ(th)/sin(2·th), equals Gzero = ss·cos(π·ss/2) + 2·sin(ss·th)/sin(2·th). -/
theorem contact_condition_left_side_for_s_wave (ss th Gzero : ℝ) (hss : 0 < ss) (hth : 0 < th) (hne : sin (2 * th) ≠ 0)
    (eGzero : Gzero = ss * cos (π * ss / 2) + 2 * sin (ss * th) / sin (2 * th)) :
    deriv (fun bb ↦ sin (ss * bb)) (π / 2) + 2 * sin (ss * th) / sin (2 * th) = Gzero := by
  subst eGzero
  have hder : HasDerivAt (fun bb ↦ sin (ss * bb)) _ (π / 2) :=
    ((hasDerivAt_id' _).const_mul ss).sin
  rw [hder.deriv]
  ring

/-- For the ℓ = 1 angular function φ(bb) = sin(ss·bb)·cot(bb) − ss·cos(ss·bb), the left side of the contact condition, φ′(π/2) − 2φ(th)/sin(2·th), equals Gone = (ss² − 1)·sin(π·ss/2) − 2φ(th)/sin(2·th). -/
theorem contact_condition_left_side_for_p_wave (ss th Gone : ℝ) (hss : 0 < ss) (hth : 0 < th) (hne : sin (2 * th) ≠ 0)
    (hne1 : sin th ≠ 0) (hne2 : sin (π / 2) ≠ 0)
    (eGone : Gone = (ss ^ 2 - 1) * sin (π * ss / 2) - 2 * (sin (ss * th) * cos th / sin th - ss * cos (ss * th)) / sin (2 * th)) :
    deriv (fun bb ↦ sin (ss * bb) * cos bb / sin bb - ss * cos (ss * bb)) (π / 2) - 2 * (sin (ss * th) * cos th / sin th - ss * cos (ss * th)) / sin (2 * th) = Gone := by
  subst eGone
  have hder : HasDerivAt (fun bb ↦ sin (ss * bb) * cos bb / sin bb - ss * cos (ss * bb)) _ (π / 2) :=
    ((((hasDerivAt_id' _).const_mul ss).sin.fun_mul (hasDerivAt_id' _).cos).fun_div (hasDerivAt_id' _).sin (by positivity)).fun_sub (((hasDerivAt_id' _).const_mul ss).cos.const_mul ss)
  rw [hder.deriv]
  simp
  ring

end TwoIdenticalFermionsAndAThird
